import Mathlib

/-!
# Misfit strain and a surface line force in an elastic half-space

An alloy layer with a lattice misfit lies buried in an isotropic, linearly elastic half-space with a flat surface. G is the shear modulus, nu the Poisson ratio and lam the first Lamé parameter, lam = 2·G·nu/(1 − 2·nu). In the unbounded solid, the displacement is the gradient of a potential, whose Laplacian is the linear misfit strain times (3·lam + 2·G)/(lam + 2·G).

A test load on the half-space without misfit probes the surface strain. P is a tangential line force per unit length, acting along +x on the surface at position s. The stress is evaluated at lateral position x and depth z. It is purely radial from the line of action, with the value −2·P·(x − s)/(π·((x − s)² + z²)), which is taken as given.
-/

open Real

namespace MisfitStrainAndASurfaceLine

/-- The factor (3·lam + 2·G)/(lam + 2·G) that multiplies the misfit strain equals (1 + nu)/(1 − nu). -/
theorem misfit_source_factor_eq_poisson_ratio_form (G nu lam : ℝ) (hG : 0 < G) (hnu : 0 < nu) (hne : 1 - 2 * nu ≠ 0)
    (hne1 : lam + 2 * G ≠ 0) (hne2 : 1 - nu ≠ 0) (elam : lam = 2 * G * nu / (1 - 2 * nu)) :
    (3 * lam + 2 * G) / (lam + 2 * G) = (1 + nu) / (1 - nu) := by
  subst elam
  grind

/-- The derivative of the radial stress with respect to the position s of the line force is (2·P/π)·(z² − (x − s)²)/((x − s)² + z²)². -/
theorem deriv_radial_stress_wrt_force_position (x z s P : ℝ) (hx : 0 < x) (hz : 0 < z) (hs : 0 < s) (hP : 0 < P)
    (hne : π * ((x - s) ^ 2 + z ^ 2) ≠ 0) (hne1 : ((x - s) ^ 2 + z ^ 2) ^ 2 ≠ 0) :
    deriv (fun s ↦ (-2) * P * (x - s) / (π * ((x - s) ^ 2 + z ^ 2))) s = 2 * P / π * (z ^ 2 - (x - s) ^ 2) / ((x - s) ^ 2 + z ^ 2) ^ 2 := by
  have hder : HasDerivAt (fun s ↦ (-2) * P * (x - s) / (π * ((x - s) ^ 2 + z ^ 2))) _ s :=
    (((hasDerivAt_id' _).const_sub x).const_mul ((-2) * P)).fun_div (((((hasDerivAt_id' _).const_sub x).fun_pow 2).add_const (z ^ 2)).const_mul π) hne
  rw [hder.deriv]
  field_simp
  ring

end MisfitStrainAndASurfaceLine
